import Mathlib

/-!
# Pillar width and resistance in a charge-balanced drift region

A drift region consists of alternating n and p pillars of equal width w and equal doping N. Current flows along the n pillars, at vanishing drain voltage. The dose D = Nw, the built-in potential V_bi, the permittivity ε, the electron mobility and the pillar length are held fixed as w varies. The depletion layers are free of mobile carriers and end abruptly.

In the theorems, y = √w and b = √(εV_bi/(qD)), with q the elementary charge. The specific on-resistance (resistance times area, counting both kinds of pillar) is then proportional to y³/(y − 2b) on the conducting range y > 2b. The symbol f is the depleted fraction of an n pillar, that is, the combined width of its two depletion layers divided by w. In terms of f, the same resistance is proportional to 1/(f²(1 − f)).
-/

open Real

namespace PillarWidthAndResistanceInA

/-- The derivative of the resistance factor y³/(y − 2b) with respect to y, the square root of the pillar width, is 2y²(y − 3b)/(y − 2b)², for positive y and b with y ≠ 2b. -/
theorem deriv_resistance_factor_wrt_sqrt_width (y b : ℝ) (hy : 0 < y) (hb : 0 < b) (hne : y - 2 * b ≠ 0) (hne1 : (y - 2 * b) ^ 2 ≠ 0) :
    deriv (fun y ↦ y ^ 3 / (y - 2 * b)) y = 2 * y ^ 2 * (y - 3 * b) / (y - 2 * b) ^ 2 := by
  have hder : HasDerivAt (fun y ↦ y ^ 3 / (y - 2 * b)) _ y :=
    ((hasDerivAt_id' _).fun_pow 3).fun_div ((hasDerivAt_id' _).sub_const (2 * b)) hne
  rw [hder.deriv]
  ring

/-- For a positive depleted fraction f, the difference between 4/27 and the product f²(1 − f) equals (f − 2/3)²(f + 1/3). -/
theorem depleted_fraction_product_gap_factorization (f : ℝ) (hf : 0 < f) :
    4 / 27 - f ^ 2 * (1 - f) = (f - 2 / 3) ^ 2 * (f + 1 / 3) := by
  ring

end PillarWidthAndResistanceInA
